import Mathlib

/-!
# Funnel length from the mobility ratio in Hu's model

An ionising particle crosses a reverse-biased junction and leaves a uniform electron–hole column. Carriers drift along it without recombination until the depletion region is empty. Here b = μₙ/μₚ is the constant ratio of electron to hole mobility, and ℓ is the track length inside the depletion region. For a dense, sufficiently long column, counting carriers gives the funnel length, the track length whose generated charge equals the collected drift charge: (1 + b)ℓ for an n⁺/p junction and (1 + 1/b)ℓ for a p⁺/n junction.

When dopant holes are included for the n⁺/p junction, Na is the acceptor density of the p well and n is the smallest electron density in the column during the drift. The collected charge, in units of the electron charge created in the depletion region, then lies between 1 + b·n/(n + Na) and 1 + b. These expressions are taken as given.
-/

open Real

namespace FunnelLengthFromTheMobilityRatio

/-- For b > 0, the ratio (1 + b)/(1 + 1/b) of the n⁺/p funnel length to the p⁺/n funnel length, at equal ℓ and equal mobilities, is the mobility ratio b. -/
theorem funnel_length_ratio_eq_mobility_ratio (b : ℝ) (hb : 0 < b) :
    (1 + b) / (1 + 1 / b) = b := by
  field_simp
  ring

/-- For positive b, Na and n, the lower bound 1 + b·n/(n + Na) on the normalised collected charge falls short of the dense-column value 1 + b by the fraction b·Na/((1 + b)(n + Na)). -/
theorem relative_shortfall_of_charge_lower_bound_with_doping (b Na n : ℝ) (hb : 0 < b) (hNa : 0 < Na) (hn : 0 < n) :
    1 - (1 + b * n / (n + Na)) / (1 + b) = b * Na / ((1 + b) * (n + Na)) := by
  field_simp
  ring

end FunnelLengthFromTheMobilityRatio
